import Mathlib

/-!
# Two purification steps and the polarisability estimate for minimal-basis H₂

Minimal-basis H₂ is modelled by two orthonormal orbitals with hopping t > 0, without self-consistency. Its unperturbed levels ∓t lie inside (−W, W), with W fixed. Density-matrix purification starts from X = (W − H)/(2W), where H is the Hamiltonian, and alternates the steps X → X² and X → 2X − X², squaring first. At zero field, X is diagonal in the eigenbasis of H. The symbol x denotes a diagonal entry, which two steps send to 2x² − x⁴. The symbol z denotes the ratio t/W, so the occupied entry starts at (1 + z)/2 and the virtual entry at (1 − z)/2. Differentiating the iteration with respect to an axial field gives a polarisability estimate αₙ after n steps. Its ratio to the model's exact polarisability α equals the occupied entry minus the virtual entry after n steps; this relation is taken as given here.
-/

open Real

namespace TwoPurificationStepsAndThePolarisability

/-- For a positive diagonal entry x, the value 2x² − x⁴ reached after two purification steps equals x plus the change x(1 − x)(x² + x − 1). -/
theorem two_step_purification_change_factorises (x : ℝ) (hx : 0 < x) :
    2 * x ^ 2 - x ^ 4 = x + x * (1 - x) * (x ^ 2 + x - 1) := by
  ring

/-- For z = t/W > 0, two purification steps applied to the initial entries (1 + z)/2 and (1 − z)/2 give an occupied and a virtual entry whose difference is z(3 − z²)/2. -/
theorem occupied_minus_virtual_entry_after_two_steps (z : ℝ) (hz : 0 < z) :
    2 * ((1 + z) / 2) ^ 2 - ((1 + z) / 2) ^ 4 - (2 * ((1 - z) / 2) ^ 2 - ((1 - z) / 2) ^ 4) = z * (3 - z ^ 2) / 2 := by
  ring

end TwoPurificationStepsAndThePolarisability
